import Mathlib

/-!
# Word-line and bit-line delay of a NOR flash array

A NOR flash block with a fixed number M of cells has n columns and M/n rows, with n treated as a positive real number. An ideal voltage step without source resistance drives the word line, and its delay is the mean (Elmore) delay of the far end. A selected cell then discharges the bit line, which has no resistance, with the constant current I until the voltage has moved by ΔV. The total delay is the sum of both delays.

The symbol a is the word-line resistance per cell times the word-line capacitance per cell. B is c_b ΔV M/I, with c_b the bit-line capacitance per cell, so the bit-line delay is B/n. With each cell's capacitance at the middle of its piece of word line, the word-line delay is a n²/2. For this case, x is the number of columns divided by its optimal value (B/a)^(1/3).
-/

open Real

namespace WordLineAndBitLineDelay

/-- The derivative of the total delay a n²/2 + B/n with respect to the number of columns n is (a/n²)(n³ − B/a). -/
theorem deriv_total_delay (a B n : ℝ) (ha : 0 < a) (hB : 0 < B) (hn : 0 < n) :
    deriv (fun n ↦ a * n ^ 2 / 2 + B / n) n = a / n ^ 2 * (n ^ 3 - B / a) := by
  have hder : HasDerivAt (fun n ↦ a * n ^ 2 / 2 + B / n) _ n :=
    ((((hasDerivAt_id' _).fun_pow 2).const_mul a).div_const 2).fun_add ((hasDerivAt_const _ B).fun_div (hasDerivAt_id' _) (by positivity))
  rw [hder.deriv]
  field_simp
  ring

/-- The word-line delay a n²/2 times the square of half the bit-line delay equals a B²/8, whatever the number of columns. -/
theorem word_delay_mul_sq_half_bit_delay (a B n : ℝ) (ha : 0 < a) (hB : 0 < B) (hn : 0 < n) :
    a * n ^ 2 / 2 * (B / (2 * n)) ^ 2 = a * B ^ 2 / 8 := by
  field_simp
  ring

/-- If each cell's capacitance sits at the far end of its piece of word line, the total delay is a n(n + 1)/2 + B/n. Its derivative with respect to n is (a/n²)(n²(n + 1/2) − B/a). -/
theorem deriv_total_delay_capacitance_at_cell_end (a B n : ℝ) (ha : 0 < a) (hB : 0 < B) (hn : 0 < n) :
    deriv (fun n ↦ a * n * (n + 1) / 2 + B / n) n = a / n ^ 2 * (n ^ 2 * (n + 1 / 2) - B / a) := by
  have hder : HasDerivAt (fun n ↦ a * n * (n + 1) / 2 + B / n) _ n :=
    ((((hasDerivAt_id' _).const_mul a).fun_mul ((hasDerivAt_id' _).add_const 1)).div_const 2).fun_add ((hasDerivAt_const _ B).fun_div (hasDerivAt_id' _) (by positivity))
  rw [hder.deriv]
  field_simp
  ring

/-- The total delay relative to its minimum, (x² + 2/x)/3, equals 1 plus the excess (x − 1)²(x + 2)/(3x). -/
theorem relative_delay_eq_one_add_excess (x : ℝ) (hx : 0 < x) :
    (x ^ 2 + 2 / x) / 3 = 1 + (x - 1) ^ 2 * (x + 2) / (3 * x) := by
  field_simp
  ring

end WordLineAndBitLineDelay
